import Mathlib

/-!
# Treanor distribution and plateau on the CO₂ asymmetric-stretch ladder

The asymmetric stretch of CO₂ in a discharge is modelled as a ladder with energies Eᵥ = v·ee − xx·v(v−1), where ee is the 0 → 1 spacing and xx the anharmonicity. The level number v is treated as real. The gas has thermal energy th = kT. Electrons hold n₁/n₀ at exp(−ee/th1), where th1 = kT₁ and nᵥ is the fraction of molecules in level v. Put fᵥ = nᵥ/n₀, AA = ee/th1 and BB = xx/th.

For vibration–vibration exchange (v, v) ⇌ (v−1, v+1), an assumed forward coefficient K·v(v+1), with K constant, and detailed balance give the net rate
Rᵥ = K·n₀²·v(v+1)·[fᵥ² − exp(−2·BB)·fᵥ₋₁·fᵥ₊₁].
If every Rᵥ vanishes, fᵥ is the Treanor distribution tᵥ = exp[−AA·v + BB·v(v−1)]. For a ladder carrying a flux of quanta, CC is the amplitude of the trial plateau fᵥ = CC/(v+1).
-/

open Real

namespace TreanorDistributionAndPlateauOnThe

/-- The energy released in the exchange (v, v) → (v−1, v+1) is 2Eᵥ − Eᵥ₋₁ − Eᵥ₊₁ = 2·xx, independent of v. -/
theorem exchange_releases_twice_anharmonicity (v ee xx : ℝ) (hv : 0 < v) (hee : 0 < ee) (hxx : 0 < xx) :
    2 * (v * ee - xx * v * (v - 1)) - ((v - 1) * ee - xx * (v - 1) * (v - 2)) - ((v + 1) * ee - xx * (v + 1) * v) = 2 * xx := by
  ring

/-- The Treanor exponent ln tᵥ = −AA·v + BB·v(v−1) equals BB·v(v − 2v*), where v* = AA/(2·BB) + 1/2. -/
theorem treanor_exponent_factorization (v AA BB : ℝ) (hv : 0 < v) (hAA : 0 < AA) (hBB : 0 < BB) :
    (-AA) * v + BB * v * (v - 1) = BB * v * (v - 2 * (AA / (2 * BB) + 1 / 2)) := by
  field_simp
  ring

/-- The derivative with respect to v of the Treanor exponent −v·ee/th1 + xx·v(v−1)/th vanishes at v* = ee·th/(2·xx·th1) + 1/2. -/
theorem treanor_exponent_stationary_at_v_star (ee xx th th1 : ℝ) (hee : 0 < ee) (hxx : 0 < xx) (hth : 0 < th) (hth1 : 0 < th1) :
    deriv (fun v ↦ (-v) * ee / th1 + xx * v * (v - 1) / th) (ee * th / (2 * xx * th1) + 1 / 2) = 0 := by
  have hder : HasDerivAt (fun v ↦ (-v) * ee / th1 + xx * v * (v - 1) / th) _ (ee * th / (2 * xx * th1) + 1 / 2) :=
    (((hasDerivAt_id' _).fun_neg.mul_const ee).div_const th1).fun_add ((((hasDerivAt_id' _).const_mul xx).fun_mul ((hasDerivAt_id' _).sub_const 1)).div_const th)
  rw [hder.deriv]
  field_simp
  ring

/-- For the trial populations fᵥ = CC/(v+1), the scaled net exchange rate Rᵥ/(K·n₀²) equals CC²·[v/(v+1) − exp(−2·BB)·(v+1)/(v+2)]. -/
theorem net_exchange_rate_of_trial_plateau (v BB CC : ℝ) (hv : 0 < v) (hBB : 0 < BB) (hCC : 0 < CC) :
    v * (v + 1) * ((CC / (v + 1)) ^ 2 - exp ((-2) * BB) * (CC / v) * (CC / (v + 2))) = CC ^ 2 * (v / (v + 1) - exp ((-2) * BB) * (v + 1) / (v + 2)) := by
  field_simp

end TreanorDistributionAndPlateauOnThe
